import Mathlib

/-!
# Gradient of a magnetic field and the plastic onset load of a sphere

The first part concerns a static, current-free magnetic field H in the x–z plane. At the point (x, z) its components are Hx = h0 + g·z and Hz = g·x, where h0 is the value of Hx at the origin and g is the constant rate at which Hx changes with z and Hz with x. All of x, z, h0 and g are positive. The operator (H·∇) is Hx·∂/∂x + Hz·∂/∂z.

The second part concerns a rigid sphere of diameter D pressed against a flat, elastic workpiece with plane-strain modulus E1. Plastic flow begins when the mean contact pressure reaches P1. The normal load at that point is FY1, and its formula, which follows from Hertz's law, is taken as a premise.
-/

open Real

namespace GradientOfAMagneticFieldAnd

/-- For this field, the x component of (H·∇)H divided by the field magnitude equals the derivative of the field magnitude with respect to x. -/
theorem x_component_along_field_eq_magnitude_deriv_x (x z h0 g Hx Hz : ℝ) (hx : 0 < x) (hz : 0 < z) (hh0 : 0 < h0) (hg : 0 < g)
    (eHx : Hx = h0 + g * z) (eHz : Hz = g * x) :
    (Hx * 0 + Hz * deriv (fun z ↦ h0 + g * z) z) / √(Hx ^ 2 + Hz ^ 2) = deriv (fun x ↦ √((h0 + g * z) ^ 2 + (g * x) ^ 2)) x := by
  subst eHz eHx
  have hder1 : HasDerivAt (fun z ↦ h0 + g * z) _ z :=
    ((hasDerivAt_id' _).const_mul g).const_add h0
  have hder2 : HasDerivAt (fun x ↦ √((h0 + g * z) ^ 2 + (g * x) ^ 2)) _ x :=
    ((((hasDerivAt_id' _).const_mul g).fun_pow 2).const_add ((h0 + g * z) ^ 2)).sqrt (by positivity)
  rw [hder1.deriv, hder2.deriv]
  ring

/-- For this field, the z component of (H·∇)H divided by the field magnitude equals the derivative of the field magnitude with respect to z. -/
theorem z_component_along_field_eq_magnitude_deriv_z (x z h0 g Hx Hz : ℝ) (hx : 0 < x) (hz : 0 < z) (hh0 : 0 < h0) (hg : 0 < g)
    (eHx : Hx = h0 + g * z) (eHz : Hz = g * x) :
    (Hx * deriv (fun x ↦ g * x) x + Hz * 0) / √(Hx ^ 2 + Hz ^ 2) = deriv (fun z ↦ √((h0 + g * z) ^ 2 + (g * x) ^ 2)) z := by
  subst eHz eHx
  have hder1 : HasDerivAt (fun x ↦ g * x) _ x :=
    (hasDerivAt_id' _).const_mul g
  have hder2 : HasDerivAt (fun z ↦ √((h0 + g * z) ^ 2 + (g * x) ^ 2)) _ z :=
    (((((hasDerivAt_id' _).const_mul g).const_add h0).fun_pow 2).add_const ((g * x) ^ 2)).sqrt (by positivity)
  rw [hder1.deriv, hder2.deriv]
  ring

/-- The load at which plastic flow begins, divided by πD²/6, equals 27π²P1³/(32E1²). -/
theorem onset_load_div_pi_diameter_sq_over_six (D E1 P1 FY1 : ℝ) (hD : 0 < D) (hE1 : 0 < E1) (hP1 : 0 < P1)
    (eFY1 : FY1 = 9 * π ^ 3 * P1 ^ 3 * D ^ 2 / (64 * E1 ^ 2)) :
    FY1 / (π * D ^ 2 / 6) = 27 * π ^ 2 * P1 ^ 3 / (32 * E1 ^ 2) := by
  subst eFY1
  field_simp
  ring

end GradientOfAMagneticFieldAnd
